import Mathlib

/-!
# Charge qubit at a charge-noise sweet spot: frequency slope and coherence phase

A double-dot charge qubit with detuning energy ep and gap D (twice the tunnel coupling) has angular frequency ω = √(ep² + D²)/hb, where hb is the reduced Planck constant. Evolution is unitary. The detuning is constant within each run and Gaussian across runs, with zero mean and rms value s; write ep = s·x.

With ω expanded to second order about the sweet spot ep = 0, with curvature K = 1/(hb·D), the run-averaged coherence at time u is (1 + iGu)^(−1/2) in the frame rotating at ω(0). Here G = Ks² is a rate. The coherence has phase factor exp(−iφ), with φ = arctan(Gu)/2.

Without the expansion, ω/ω(0) = √(1 + a·x²), where a = (s/D)². The dimensionless variable y is defined by the substitution x = y·√(1 + a·y²/4).
-/

open Real

namespace ChargeQubitAtAChargeNoise

/-- For positive D and hb, the derivative of the qubit's angular frequency √(ep² + D²)/hb with respect to the detuning ep is ep/(hb·√(ep² + D²)). -/
theorem qubit_frequency_derivative_wrt_detuning (ep D hb : ℝ) (hD : 0 < D) (hhb : 0 < hb) (hne : hb * √(ep ^ 2 + D ^ 2) ≠ 0) :
    deriv (fun ep ↦ √(ep ^ 2 + D ^ 2) / hb) ep = ep / (hb * √(ep ^ 2 + D ^ 2)) := by
  have hder : HasDerivAt (fun ep ↦ √(ep ^ 2 + D ^ 2) / hb) _ ep :=
    ((((hasDerivAt_id' _).fun_pow 2).add_const (D ^ 2)).sqrt (by positivity)).div_const hb
  rw [hder.deriv]
  ring

/-- For a positive rate G and positive time u, the phase φ = arctan(Gu)/2 has time derivative (G/2)/(1 + G²u²). -/
theorem coherence_phase_time_derivative (u G : ℝ) (hu : 0 < u) (hG : 0 < G) :
    deriv (fun u ↦ arctan (G * u) / 2) u = G / 2 / (1 + G ^ 2 * u ^ 2) := by
  have hder : HasDerivAt (fun u ↦ arctan (G * u) / 2) _ u :=
    ((hasDerivAt_id' _).const_mul G).arctan.div_const 2
  rw [hder.deriv]
  ring

/-- For a > 0, the substitution x = y·√(1 + a·y²/4) turns the squared frequency ratio 1 + a·x² into the perfect square (1 + a·y²/2)². -/
theorem squared_frequency_ratio_under_substitution (y a : ℝ) (ha : 0 < a) :
    1 + a * (y * √(1 + a * y ^ 2 / 4)) ^ 2 = (1 + a * y ^ 2 / 2) ^ 2 := by
  field_simp
  rw [Real.sq_sqrt (by positivity)]
  ring

end ChargeQubitAtAChargeNoise
